import Mathlib

/-!
# Electrostatic force and spring softening in a biased parallel-plate accelerometer

The proof mass of an accelerometer is a rigid conducting plate on a linear spring with constant k. It faces a fixed electrode across a vacuum gap with a uniform field, and moves toward or away from the electrode while staying parallel to it. The displacement x counts positive toward the electrode, from the rest position without bias. The gap is g at zero bias and g − x at displacement x. A is the plate area, ep the vacuum permittivity, Q the charge on the plates and V the voltage across the gap. The small-signal stiffness stiff is minus the derivative of the net force (electrostatic force minus k·x) with respect to x at fixed V. The ratio u is x/g. When the spring force and the electrostatic force balance, u·(1 − u)² = ep·A·V²/(2·k·g³).
-/

open Real

namespace ElectrostaticForceAndSpringSofteningIn

/-- Minus the derivative of the field energy Q²(g − x)/(2·ep·A) with respect to x at fixed charge is the force Q²/(2·ep·A). -/
theorem force_at_fixed_charge_from_field_energy (g A x ep Q : ℝ) (hg : 0 < g) (hA : 0 < A) (hx : 0 < x) (hep : 0 < ep) (hQ : 0 < Q) :
    -deriv (fun x ↦ Q ^ 2 * (g - x) / (2 * ep * A)) x = Q ^ 2 / (2 * ep * A) := by
  have hder : HasDerivAt (fun x ↦ Q ^ 2 * (g - x) / (2 * ep * A)) _ x :=
    (((hasDerivAt_id' _).const_sub g).const_mul (Q ^ 2)).div_const (2 * ep * A)
  rw [hder.deriv]
  ring

/-- With the charge ep·A·V/(g − x), the force Q²/(2·ep·A) becomes ep·A·V²/(2(g − x)²). -/
theorem electrostatic_force_in_terms_of_voltage (g A V x ep : ℝ) (hg : 0 < g) (hA : 0 < A) (hV : 0 < V) (hx : 0 < x) (hep : 0 < ep)
    (hne : g - x ≠ 0) (hne1 : 2 * (g - x) ^ 2 ≠ 0) :
    (ep * A * V / (g - x)) ^ 2 / (2 * ep * A) = ep * A * V ^ 2 / (2 * (g - x) ^ 2) := by
  field_simp

/-- At fixed voltage, the small-signal stiffness is the spring constant minus ep·A·V²/(g − x)³. -/
theorem small_signal_stiffness_at_fixed_voltage (k g A V x ep stiff : ℝ) (hk : 0 < k) (hg : 0 < g) (hA : 0 < A) (hV : 0 < V) (hx : 0 < x)
    (hep : 0 < ep) (hne : 2 * (g - x) ^ 2 ≠ 0) (hne1 : (g - x) ^ 3 ≠ 0)
    (estiff : stiff = deriv (fun x ↦ k * x - ep * A * V ^ 2 / (2 * (g - x) ^ 2)) x) :
    stiff = k - ep * A * V ^ 2 / (g - x) ^ 3 := by
  subst estiff
  have hder : HasDerivAt (fun x ↦ k * x - ep * A * V ^ 2 / (2 * (g - x) ^ 2)) _ x :=
    ((hasDerivAt_id' _).const_mul k).fun_sub ((hasDerivAt_const _ (ep * A * V ^ 2)).fun_div ((((hasDerivAt_id' _).const_sub g).fun_pow 2).const_mul 2) hne)
  rw [hder.deriv]
  grind

/-- The left side of the dimensionless force balance, u(1 − u)², has the derivative (1 − u)(1 − 3u) with respect to u. -/
theorem deriv_of_dimensionless_force_balance (u : ℝ) (hu : 0 < u) :
    deriv (fun u ↦ u * (1 - u) ^ 2) u = (1 - u) * (1 - 3 * u) := by
  have hder : HasDerivAt (fun u ↦ u * (1 - u) ^ 2) _ u :=
    (hasDerivAt_id' _).fun_mul (((hasDerivAt_id' _).const_sub 1).fun_pow 2)
  rw [hder.deriv]
  ring

/-- The squared voltage that balances the spring force at displacement x, 2kx(g − x)²/(ep·A), has the derivative 2k(g − x)(g − 3x)/(ep·A) with respect to x. -/
theorem deriv_of_squared_equilibrium_voltage (k g A x ep : ℝ) (hk : 0 < k) (hg : 0 < g) (hA : 0 < A) (hx : 0 < x) (hep : 0 < ep) :
    deriv (fun x ↦ 2 * k * x * (g - x) ^ 2 / (ep * A)) x = 2 * k * (g - x) * (g - 3 * x) / (ep * A) := by
  have hder : HasDerivAt (fun x ↦ 2 * k * x * (g - x) ^ 2 / (ep * A)) _ x :=
    (((hasDerivAt_id' _).const_mul (2 * k)).fun_mul (((hasDerivAt_id' _).const_sub g).fun_pow 2)).div_const (ep * A)
  rw [hder.deriv]
  ring

end ElectrostaticForceAndSpringSofteningIn
